# Unitary alignment of orbital blocks is unique and gauge-consistent when the overlap has a positive definite polar factor

## Two blocks, their overlap and their mismatch

Let \(A\) and \(B\) be complex \(n\times m\) matrices. Each column holds the coefficients of one orbital in a basis of \(n\) functions, for instance plane waves. \(A\) is the reference block and \(B\) is the block to be aligned with it. The columns need not be orthonormal.

A dagger denotes the conjugate transpose, written `ᴴ` in Lean. The overlap matrix is \(B^\dagger A\), of size \(m\times m\), and a unitary \(U\) acts on \(B\) from the right, mixing its orbitals. The squared Frobenius norm and the mismatch are

\[
\|M\|^2=\sum_i\sum_j |M_{ij}|^2,\qquad E(U)=\|A-BU\|^2 .
\]

An aligner is a unitary \(U\) that minimises \(E\) over all unitary \(m\times m\) matrices. Minimising the norm or its square selects the same matrices.

## The excess mismatch is a positive quadratic form

Suppose that \(B^\dagger A=U_0P\), with \(U_0\) unitary and \(P\) positive definite. Then, for every unitary \(U\),

\[
E(U)=E(U_0)+\operatorname{Re}\operatorname{tr}\big[(U-U_0)P(U-U_0)^\dagger\big],
\]

and the last term is strictly positive unless \(U=U_0\). So \(U_0\) is the only aligner. If \(B\) is replaced by \(BW\) with \(W\) unitary, the aligner becomes \(W^\dagger U_0\), while the aligned block remains \(BU_0\).

Physically, the condition on \(P\) says that the orbitals of \(B\) are linearly independent and that no state in their span is orthogonal to every reference orbital. It can fail when a level crossing exchanges a state inside the block for one outside it.

This condition is needed for uniqueness. Take \(n=2\), \(m=1\), \(A=(1,0)^T\) and \(B=(0,1)^T\). The overlap is \(0=1\cdot 0\), so \(P=0\) is only positive semidefinite. Every phase \(u\) gives \(\|A-Bu\|^2=2\), so every phase is an aligner, and the aligned column \(Bu\) is not determined.

## Orbital extrapolation between time steps

An eigensolver may return the occupied orbitals at successive molecular dynamics steps with unrelated phases and, within degenerate levels, unrelated mixings. Combining such blocks entry by entry to extrapolate a starting guess would mix these arbitrary choices into the result. Aligning each earlier block to a common reference leaves only the reference's own choice, which rotates all the aligned blocks together, provided that the blocks share one finite basis, the overlap is invertible and the orbitals may be mixed freely, as in an equally occupied set.

In practice \(U_0\) can be computed from a singular value decomposition \(B^\dagger A=X\Sigma Y^\dagger\), which gives \(U_0=XY^\dagger\) and \(P=Y\Sigma Y^\dagger\). Gauge consistency then gives a regression check: multiply \(B\) by a random unitary, align again, and compare the aligned blocks up to rounding.

## Expanding the mismatch around \(U_0\)

**The norm as a trace.** Since \((M^\dagger M)_{jj}=\sum_i|M_{ij}|^2\), summing over \(j\) gives \(\|M\|^2=\operatorname{tr}(M^\dagger M)\).

**Isolating the overlap.** Multiplying out,

\[
(A-BU)^\dagger(A-BU)=A^\dagger A-A^\dagger BU-U^\dagger B^\dagger A+U^\dagger B^\dagger BU .
\]

By cyclicity and \(UU^\dagger=1\), the last term has trace \(\operatorname{tr}(B^\dagger B)=\|B\|^2\). The two middle products are adjoints of each other, so their traces are complex conjugates. Hence

\[
E(U)=\|A\|^2+\|B\|^2-2\operatorname{Re}\operatorname{tr}(U^\dagger B^\dagger A).
\]

**Comparing with \(U_0\).** Insert \(B^\dagger A=U_0P\). At \(U=U_0\) the trace is \(\operatorname{tr}P\), which is real because \(P\) is Hermitian. Therefore

\[
E(U)-E(U_0)=2\operatorname{tr}P-2\operatorname{Re}\operatorname{tr}(U^\dagger U_0P).
\]

Now set \(D=U-U_0\) and expand:

\[
\operatorname{tr}(DPD^\dagger)=\operatorname{tr}(UPU^\dagger)-\operatorname{tr}(UPU_0^\dagger)-\operatorname{tr}(U_0PU^\dagger)+\operatorname{tr}(U_0PU_0^\dagger).
\]

The first and last traces equal \(\operatorname{tr}P\). The middle two are complex conjugates because \(P^\dagger=P\), and \(\operatorname{tr}(U_0PU^\dagger)=\operatorname{tr}(U^\dagger U_0P)\). The real part of the sum is exactly the difference above.

**Positivity.** For each row \(i\) of \(D\), let \(x^{(i)}_k=\overline{D_{ik}}\). Then

\[
(DPD^\dagger)_{ii}=\sum_{k,l}D_{ik}P_{kl}\overline{D_{il}}=(x^{(i)})^\dagger P\,x^{(i)} .
\]

This is zero for a zero row and positive for a nonzero one. If \(D\ne0\), at least one row is nonzero, so the trace is positive.

**Changing the gauge of \(B\).** For unitary \(W\),

\[
(BW)^\dagger A=W^\dagger B^\dagger A=(W^\dagger U_0)P .
\]

The factor \(P\) is unchanged and \(W^\dagger U_0\) is unitary, so it is the unique aligner of \(BW\). The aligned block is \(BW\,W^\dagger U_0=BU_0\).

**Changing the gauge of \(A\).** For unitary \(V\), \(AW-BV=(A-BVW^\dagger)W\), and the final \(W\) does not affect the norm. As \(V\) runs over the unitaries, so does \(VW^\dagger\). An aligner \(U\) for \(A\) thus becomes the aligner \(UW\) for \(AW\), and the aligned block rotates with the reference.

## The Lean file

```lean
import Mathlib

open Matrix
open scoped ComplexOrder

namespace OrbitalAlignment

variable {n m : Type*} [Fintype n] [Fintype m]

/-- The squared Frobenius norm of a block of orbital coefficients. -/
noncomputable def frobSq (M : Matrix n m ℂ) : ℝ := ∑ i, ∑ j, ‖M i j‖ ^ 2

/-- The squared Frobenius norm is the real part of the trace of the overlap matrix of the block with
itself. -/
theorem frobSq_eq_trace (M : Matrix n m ℂ) : frobSq M = (trace (Mᴴ * M)).re := by
  simp only [frobSq, Matrix.trace, Matrix.diag_apply, Matrix.mul_apply,
    Matrix.conjTranspose_apply, Complex.re_sum]
  rw [Finset.sum_comm]
  refine Finset.sum_congr rfl fun j _ => Finset.sum_congr rfl fun i _ => ?_
  rw [Complex.sq_norm, Complex.normSq_apply]
  simp [Complex.mul_re]

/-- For a nonzero matrix `D` and a positive definite weight `P`, the real part of `tr (D P Dᴴ)` is
strictly positive. -/
theorem weighted_trace_pos {P D : Matrix m m ℂ} (hP : P.PosDef) (hD : D ≠ 0) :
    0 < (trace (D * P * Dᴴ)).re := by
  -- each diagonal entry is the quadratic form of P on a conjugated row of D
  have entry : ∀ i, (D * P * Dᴴ) i i =
      star (fun k => star (D i k)) ⬝ᵥ (P *ᵥ (fun k => star (D i k))) := by
    intro i
    rw [Matrix.mul_assoc]
    simp [Matrix.mul_apply, dotProduct, Matrix.mulVec]
  have pos : ∀ i, (fun k => star (D i k)) ≠ 0 → 0 < ((D * P * Dᴴ) i i).re := by
    intro i hi
    rw [entry i]
    exact (Complex.lt_def.mp (hP.dotProduct_mulVec_pos hi)).1
  obtain ⟨i, j, hij⟩ : ∃ i j, D i j ≠ 0 := by
    by_contra! hc
    exact hD (by ext i j; simpa using hc i j)
  simp only [Matrix.trace, Matrix.diag_apply, Complex.re_sum]
  refine Finset.sum_pos' (fun k _ => ?_) ⟨i, Finset.mem_univ i, pos i fun h => ?_⟩
  · by_cases hk : (fun l => star (D k l)) = 0
    · rw [entry k, hk]
      simp
    · exact (pos k hk).le
  · exact hij (star_eq_zero.mp (congrFun h j))

variable [DecidableEq m]

/-- `U` aligns the block `B` to the reference `A`: it is unitary and minimises the Frobenius
distance between `A` and `B U` among all unitary matrices. -/
def IsAligner (A B : Matrix n m ℂ) (U : Matrix m m ℂ) : Prop :=
  U ∈ unitaryGroup m ℂ ∧
    ∀ V ∈ unitaryGroup m ℂ, frobSq (A - B * U) ≤ frobSq (A - B * V)

/-- A unitary rotation of the orbitals leaves the Frobenius norm of a block unchanged. -/
theorem frobSq_mul_unitary (M : Matrix n m ℂ) {W : Matrix m m ℂ}
    (hW : W ∈ unitaryGroup m ℂ) : frobSq (M * W) = frobSq M := by
  have hW' : W * Wᴴ = 1 := mem_unitaryGroup_iff.mp hW
  have h : trace ((M * W)ᴴ * (M * W)) = trace (Mᴴ * M) := by
    rw [conjTranspose_mul, ← Matrix.mul_assoc, Matrix.trace_mul_comm, Matrix.mul_assoc Wᴴ,
      ← Matrix.mul_assoc W, hW', Matrix.one_mul]
  rw [frobSq_eq_trace, frobSq_eq_trace M, h]

/-- For unitary `U`, the squared distance between `A` and `B U` is the sum of the squared norms of
`A` and `B` minus `2 Re tr (Uᴴ Bᴴ A)`. -/
theorem frobSq_sub_mul (A B : Matrix n m ℂ) {U : Matrix m m ℂ}
    (hU : U ∈ unitaryGroup m ℂ) :
    frobSq (A - B * U) = frobSq A + frobSq B - 2 * (trace (Uᴴ * (Bᴴ * A))).re := by
  have h2 : (trace (Aᴴ * (B * U))).re = (trace (Uᴴ * (Bᴴ * A))).re := by
    have h : Aᴴ * (B * U) = (Uᴴ * (Bᴴ * A))ᴴ := by
      simp [conjTranspose_mul, Matrix.mul_assoc]
    rw [h, trace_conjTranspose]
    exact Complex.conj_re _
  have h3 : (A - B * U)ᴴ * (A - B * U) =
      Aᴴ * A - Aᴴ * (B * U) - Uᴴ * (Bᴴ * A) + (B * U)ᴴ * (B * U) := by
    rw [conjTranspose_sub, conjTranspose_mul]
    simp only [Matrix.sub_mul, Matrix.mul_sub, Matrix.mul_assoc]
    abel
  rw [← frobSq_mul_unitary B hU, frobSq_eq_trace (A - B * U), frobSq_eq_trace A,
    frobSq_eq_trace (B * U), h3, trace_add, trace_sub, trace_sub, Complex.add_re,
    Complex.sub_re, Complex.sub_re, h2]
  ring

/-- If `Bᴴ A = U0 P` with `U0` unitary and `P` Hermitian, using a unitary `U` in place of `U0`
changes the squared distance by exactly `Re tr ((U - U0) P (U - U0)ᴴ)`. -/
theorem frobSq_excess {A B : Matrix n m ℂ} {U0 P U : Matrix m m ℂ}
    (hU0 : U0 ∈ unitaryGroup m ℂ) (hP : P.IsHermitian) (h : Bᴴ * A = U0 * P)
    (hU : U ∈ unitaryGroup m ℂ) :
    frobSq (A - B * U) =
      frobSq (A - B * U0) + (trace ((U - U0) * P * (U - U0)ᴴ)).re := by
  have a0 : U0ᴴ * U0 = 1 := mem_unitaryGroup_iff'.mp hU0
  have a1 : Uᴴ * U = 1 := mem_unitaryGroup_iff'.mp hU
  have t1 : trace (U * P * Uᴴ) = trace P := by
    rw [Matrix.trace_mul_comm, ← Matrix.mul_assoc, a1, Matrix.one_mul]
  have t0 : trace (U0 * P * U0ᴴ) = trace P := by
    rw [Matrix.trace_mul_comm, ← Matrix.mul_assoc, a0, Matrix.one_mul]
  have c1 : trace (U0 * P * Uᴴ) = trace (Uᴴ * (U0 * P)) := Matrix.trace_mul_comm _ _
  -- the two cross terms are complex conjugates
  have c2 : (trace (U * P * U0ᴴ)).re = (trace (Uᴴ * (U0 * P))).re := by
    have e : U * P * U0ᴴ = (U0 * P * Uᴴ)ᴴ := by
      rw [conjTranspose_mul, conjTranspose_mul, conjTranspose_conjTranspose, hP.eq,
        Matrix.mul_assoc]
    rw [e, trace_conjTranspose, c1]
    exact Complex.conj_re _
  have e : (U - U0) * P * (U - U0)ᴴ =
      U * P * Uᴴ - U * P * U0ᴴ - U0 * P * Uᴴ + U0 * P * U0ᴴ := by
    rw [conjTranspose_sub]
    noncomm_ring
  rw [frobSq_sub_mul A B hU, frobSq_sub_mul A B hU0, h, e, trace_add, trace_sub, trace_sub,
    Complex.add_re, Complex.sub_re, Complex.sub_re, t1, t0, c1, c2, ← Matrix.mul_assoc U0ᴴ,
    a0, Matrix.one_mul]
  ring

/-- If the overlap factorises as `Bᴴ A = U0 P` with `U0` unitary and `P` positive definite,
then `U0` is the one and only unitary that aligns `B` to `A`. -/
theorem isAligner_iff {A B : Matrix n m ℂ} {U0 P : Matrix m m ℂ}
    (hU0 : U0 ∈ unitaryGroup m ℂ) (hP : P.PosDef) (h : Bᴴ * A = U0 * P)
    (U : Matrix m m ℂ) : IsAligner A B U ↔ U = U0 := by
  have key : ∀ V ∈ unitaryGroup m ℂ, V ≠ U0 →
      frobSq (A - B * U0) < frobSq (A - B * V) := by
    intro V hV hne
    have hpos := weighted_trace_pos hP (sub_ne_zero.mpr hne)
    rw [frobSq_excess hU0 hP.isHermitian h hV]
    linarith
  constructor
  · rintro ⟨hU, hmin⟩
    by_contra hne
    exact absurd (hmin U0 hU0) (not_le_of_gt (key U hU hne))
  · intro hU
    rw [hU]
    refine ⟨hU0, fun V hV => ?_⟩
    by_cases hne : V = U0
    · rw [hne]
    · exact (key V hV hne).le

/-- Gauge consistency: let `Bᴴ A = U0 P` with `U0` unitary and `P` positive definite. After a
unitary rotation `B → B W` the matrix `Wᴴ U0` is an aligner of `B W` to `A`, and every such aligner
produces the same aligned block `B U0`. -/
theorem aligned_block_gauge_invariant {A B : Matrix n m ℂ} {U0 P W : Matrix m m ℂ}
    (hU0 : U0 ∈ unitaryGroup m ℂ) (hP : P.PosDef) (h : Bᴴ * A = U0 * P)
    (hW : W ∈ unitaryGroup m ℂ) :
    IsAligner A (B * W) (Wᴴ * U0) ∧
      ∀ U, IsAligner A (B * W) U → B * W * U = B * U0 := by
  have hW1 : W * Wᴴ = 1 := mem_unitaryGroup_iff.mp hW
  have hW2 : Wᴴ ∈ unitaryGroup m ℂ := by
    rw [mem_unitaryGroup_iff, star_eq_conjTranspose, conjTranspose_conjTranspose]
    exact mem_unitaryGroup_iff'.mp hW
  -- the rotated overlap has the same positive factor P
  have h' : (B * W)ᴴ * A = Wᴴ * U0 * P := by
    rw [conjTranspose_mul, Matrix.mul_assoc, h, Matrix.mul_assoc]
  have main := isAligner_iff (mul_mem hW2 hU0) hP h'
  refine ⟨(main _).mpr rfl, fun U hU => ?_⟩
  rw [(main U).mp hU, Matrix.mul_assoc, ← Matrix.mul_assoc W, hW1, Matrix.one_mul]

/-- When the reference block is rotated, `A → A W` with `W` unitary, an aligner `U` turns
into the aligner `U W`. -/
theorem IsAligner.rotate_reference {A B : Matrix n m ℂ} {U W : Matrix m m ℂ}
    (hU : IsAligner A B U) (hW : W ∈ unitaryGroup m ℂ) :
    IsAligner (A * W) B (U * W) := by
  have hW1 : Wᴴ * W = 1 := mem_unitaryGroup_iff'.mp hW
  have hW2 : Wᴴ ∈ unitaryGroup m ℂ := by
    rw [mem_unitaryGroup_iff, star_eq_conjTranspose, conjTranspose_conjTranspose]
    exact hW1
  refine ⟨mul_mem hU.1 hW, fun V hV => ?_⟩
  have e1 : A * W - B * (U * W) = (A - B * U) * W := by
    rw [Matrix.sub_mul, Matrix.mul_assoc]
  have e2 : A * W - B * V = (A - B * (V * Wᴴ)) * W := by
    rw [Matrix.sub_mul, Matrix.mul_assoc B, Matrix.mul_assoc V, hW1, Matrix.mul_one]
  rw [e1, e2, frobSq_mul_unitary _ hW, frobSq_mul_unitary _ hW]
  exact hU.2 _ (mul_mem hV hW2)

/-- If the two blocks have zero overlap, every unitary is an aligner. -/
theorem isAligner_of_overlap_zero {A B : Matrix n m ℂ} {U : Matrix m m ℂ}
    (h : Bᴴ * A = 0) (hU : U ∈ unitaryGroup m ℂ) : IsAligner A B U := by
  refine ⟨hU, fun V hV => ?_⟩
  rw [frobSq_sub_mul A B hU, frobSq_sub_mul A B hV, h, Matrix.mul_zero, Matrix.mul_zero]

/-- Two explicit orbitals in a three-dimensional basis whose overlap with a reference block
is a quarter-turn rotation times the positive definite matrix `diag (1, 2)`. -/
theorem alignment_witness :
    (!![0, -1; 1, 0] : Matrix (Fin 2) (Fin 2) ℂ) ∈ unitaryGroup (Fin 2) ℂ ∧
    (diagonal ![1, 2] : Matrix (Fin 2) (Fin 2) ℂ).PosDef ∧
    (!![1, 0; 0, 1; 0, 0] : Matrix (Fin 3) (Fin 2) ℂ)ᴴ * !![0, -2; 1, 0; Complex.I, 3] =
      !![0, -1; 1, 0] * diagonal ![1, 2] := by
  refine ⟨?_, ?_, ?_⟩
  · rw [mem_unitaryGroup_iff, star_eq_conjTranspose]
    ext i j
    fin_cases i <;> fin_cases j <;> simp [Matrix.mul_apply, Fin.sum_univ_succ]
  · refine Matrix.PosDef.diagonal fun i => ?_
    fin_cases i <;> simp
  · ext i j
    fin_cases i <;> fin_cases j <;>
      simp [Matrix.mul_apply, Fin.sum_univ_succ, Matrix.diagonal_apply]

end OrbitalAlignment
```

```lean
#print axioms OrbitalAlignment.aligned_block_gauge_invariant
#print axioms OrbitalAlignment.IsAligner.rotate_reference
#print axioms OrbitalAlignment.isAligner_of_overlap_zero
```

```
'OrbitalAlignment.aligned_block_gauge_invariant' depends on axioms: [propext, Classical.choice, Quot.sound]
'OrbitalAlignment.IsAligner.rotate_reference' depends on axioms: [propext, Classical.choice, Quot.sound]
'OrbitalAlignment.isAligner_of_overlap_zero' depends on axioms: [propext, Classical.choice, Quot.sound]
```

## How the Lean statements and proofs match the algebra

The finite index types `n` and `m` label basis functions and orbitals. `frobSq` is the squared norm, and `IsAligner A B U` states that `U` belongs to `unitaryGroup m ℂ` and that no other member gives a smaller mismatch. The hypothesis `P.PosDef` includes that `P` is Hermitian.

The main theorem, `isAligner_iff`, takes the factorisation `Bᴴ * A = U0 * P` and states, for every matrix `U`, that `IsAligner A B U` holds exactly when `U = U0`. From right to left, this says that `U0` is a minimiser; from left to right, that there is no other.

The supporting lemmas follow the derivation:

- `frobSq_eq_trace` exchanges the two sums to obtain the trace, and `frobSq_mul_unitary` uses cyclicity to show that a unitary on the right preserves the norm.
- `frobSq_sub_mul` isolates the overlap term. Its `h3` is the expanded product, and `h2` identifies the real parts of the two cross terms.
- `frobSq_excess` proves the exact formula for the excess. Here `t1` and `t0` reduce the outer traces to `trace P`, while `c1` and `c2` handle the cross terms.
- `weighted_trace_pos` supplies positivity. Its `entry` is the row formula, and `Finset.sum_pos'` combines nonnegative terms with one positive term.

In `isAligner_iff`, the step `key` combines the last two lemmas into a strict inequality for every unitary other than `U0`. Both directions follow from it.

`aligned_block_gauge_invariant` applies this theorem to the rotated overlap. It states that `Wᴴ * U0` is an aligner of `B * W`, and that every aligner of `B * W` yields the block `B * U0`. `IsAligner.rotate_reference` covers a rotated reference and needs no factorisation, only an existing aligner. `isAligner_of_overlap_zero` covers the degenerate case used in the counter-example.

`alignment_witness` checks the hypotheses on a \(3\times2\) example with a quarter-turn \(U_0\) and \(P=\operatorname{diag}(1,2)\). The reference columns there are neither normalised nor orthogonal to each other, which the theorem allows. Dividing them by their norms \(\sqrt2\) and \(\sqrt{13}\) leaves \(U_0\) unchanged and turns \(P\) into \(\operatorname{diag}(1/\sqrt2,\,2/\sqrt{13})\).

## A supplied factorisation, exact arithmetic and a plain inner product

The theorems solve the unitary Procrustes problem for an overlap whose polar factors are already given. They neither construct \(U_0\) and \(P\) nor classify the minimisers for a general singular overlap.

A different formulation would assume only that \(B^\dagger A\) is invertible and define \(P=\big((B^\dagger A)^\dagger B^\dagger A\big)^{1/2}\) and \(U_0=B^\dagger A\,P^{-1}\). It would cover the same pairs of blocks, but the theorem would start directly from the orbital data, and its proof would also have to establish the properties of the matrix square root.

The arithmetic is exact, so the result gives no error bound for a computed \(U_0\) and no threshold at which a small singular value becomes a numerical problem. It concerns the alignment step alone and says nothing about the accuracy of an extrapolation or the stability of the dynamics.

The norm uses the plain inner product of coefficients. In a scheme with a nontrivial overlap operator, such as ultrasoft pseudopotentials, this is not the physical inner product. Measuring the mismatch with that operator instead puts the operator in the overlap matrix as well, a case the theorems here do not state. With unequal occupations, a general unitary mixing can change the density if the occupations stay attached to the columns, and the minimisation does not guard against this.
